import Mathlib

/-!
# Occupancy of an interface trap under periodic gate switching

A trap near the oxide interface of a silicon carbide transistor is empty or holds one electron; its occupancy f is the probability that it is filled. The gate is high for a fraction d of each period T, otherwise low. The trap only captures while the gate is high and only emits while it is low, at constant rates.

In the first theorem, al is the capture rate, x the time since the high phase began, and y the occupancy at its start. In the second, cs is the capture rate and es the emission rate. In the periodic state, with Δ the rise of f during a high phase, the time-averaged occupancy is d + (Δ/T)·(1/es − 1/cs), and Δ/T tends to cs·d·es·(1 − d)/(cs·d + es·(1 − d)) as T → 0. These two expressions are taken as given.
-/

open Real

namespace OccupancyOfAnInterfaceTrapUnder

/-- The high-phase occupancy f(x) = 1 − (1 − y)·exp(−al·x) satisfies the capture rate equation df/dx = al·(1 − f). -/
theorem high_phase_occupancy_satisfies_capture_rate_equation (al x y : ℝ) (hal : 0 < al) (hx : 0 < x) (hy : 0 < y) :
    deriv (fun x ↦ 1 - (1 - y) * exp ((-al) * x)) x = al * (1 - (1 - (1 - y) * exp ((-al) * x))) := by
  have hder : HasDerivAt (fun x ↦ 1 - (1 - y) * exp ((-al) * x)) _ x :=
    (((hasDerivAt_id' _).const_mul (-al)).exp.const_mul (1 - y)).const_sub 1
  rw [hder.deriv]
  ring

/-- With Δ/T replaced by its high-frequency value, the expression for the time-averaged occupancy equals cs·d/(cs·d + es·(1 − d)), the cycle-averaged capture rate divided by the sum of the cycle-averaged capture and emission rates. -/
theorem mean_occupancy_at_high_frequency_exchange_rate_eq_capture_fraction (cs es d : ℝ) (hcs : 0 < cs) (hes : 0 < es) (hd : 0 < d)
    (hne : cs * d + es * (1 - d) ≠ 0) :
    d + cs * d * es * (1 - d) / (cs * d + es * (1 - d)) * (1 / es - 1 / cs) = cs * d / (cs * d + es * (1 - d)) := by
  grind

end OccupancyOfAnInterfaceTrapUnder
